import Mathlib

/-!
# Gas-filled void under a clamped plate at a bonded interface

An ideal gas at fixed temperature and fixed amount fills a circular void of radius a between a rigid body and a thin, linear elastic plate clamped at the void's edge. D is the plate's bending stiffness, r the distance from the centre, and W the work per unit interface area needed to separate the bond. Q is the number of gas molecules times Boltzmann's constant times temperature. V is the volume under the plate, and Vs a particular value of it. With vacuum outside, the gas pressure p is the whole load. With an outside pressure pout, q is the gas pressure minus pout.

For a (001) plate of a cubic crystal, k11 and k12 are the elastic constants C₁₁ and C₁₂, and ex and ey are the in-plane normal strains along the cube axes x and y. The stress normal to the plate is zero.
-/

open Real

namespace GasFilledVoidUnderAClamped

/-- The deflection profile p(a² − r²)²/(64D) has zero slope at the edge r = a. -/
theorem deflection_slope_zero_at_clamped_edge (a D p : ℝ) (ha : 0 < a) (hD : 0 < D) (hp : 0 < p) :
    deriv (fun r ↦ p * (a ^ 2 - r ^ 2) ^ 2 / (64 * D)) a = 0 := by
  have hder : HasDerivAt (fun r ↦ p * (a ^ 2 - r ^ 2) ^ 2 / (64 * D)) _ a :=
    (((((hasDerivAt_id' _).fun_pow 2).const_sub (a ^ 2)).fun_pow 2).const_mul p).div_const (64 * D)
  rw [hder.deriv]
  ring

/-- At fixed radius, the sum of bending energy, gas free energy and bond energy has zero derivative with respect to the volume V at V = a³√(πQ/(192D)). -/
theorem free_energy_stationary_in_volume (a D W Q Vs : ℝ) (ha : 0 < a) (hD : 0 < D) (hW : 0 < W) (hQ : 0 < Q)
    (eVs : Vs = a ^ 3 * √(π * Q / (192 * D))) :
    deriv (fun V ↦ 96 * D * V ^ 2 / (π * a ^ 6) - Q * log V + π * W * a ^ 2) Vs = 0 := by
  subst eVs
  have hder : HasDerivAt (fun V ↦ 96 * D * V ^ 2 / (π * a ^ 6) - Q * log V + π * W * a ^ 2) _ (a ^ 3 * √(π * Q / (192 * D))) :=
    (((((hasDerivAt_id' _).fun_pow 2).const_mul (96 * D)).div_const (π * a ^ 6)).fun_sub (((hasDerivAt_id' _).log (by positivity)).const_mul Q)).add_const (π * W * a ^ 2)
  rw [hder.deriv]
  grind

/-- If the excess pressure q has the bond-front equilibrium value √(128DW)/a², the gas pressure times the void volume πa⁶q/(192D) equals (2πWa²/3)(1 + pout·a²/√(128DW)). -/
theorem pressure_times_volume_at_front_equilibrium_with_outside_pressure (a D W pout q : ℝ) (ha : 0 < a) (hD : 0 < D) (hW : 0 < W) (hpout : 0 < pout)
    (eq : q = √(128 * D * W) / a ^ 2) :
    (pout + q) * q * π * a ^ 6 / (192 * D) = 2 * π * W * a ^ 2 / 3 * (1 + pout * a ^ 2 / √(128 * D * W)) := by
  subst eq
  field_simp
  rw [Real.sq_sqrt (by positivity)]
  ring

/-- With the strain normal to the plate equal to −(k12/k11)(ex + ey), the stress along x is (k11 − k12²/k11)·ex + (k12 − k12²/k11)·ey. -/
theorem in_plane_stress_after_eliminating_normal_strain (k11 k12 ex ey : ℝ) (hk11 : 0 < k11) (hk12 : 0 < k12) (hex : 0 < ex) (hey : 0 < ey) :
    k11 * ex + k12 * ey - k12 * (k12 / k11) * (ex + ey) = (k11 - k12 ^ 2 / k11) * ex + (k12 - k12 ^ 2 / k11) * ey := by
  ring

end GasFilledVoidUnderAClamped
